import Mathlib

/-!
# Cubic crystal field of a 4f electron: invariant polynomials and first-order shifts of the J = 5/2 level

One 4f electron (Ce³⁺ in CaF₂) feels a cubic crystal field. Coordinates x, y, z follow the fourfold axes; r2 = x²+y²+z², S4 = x⁴+y⁴+z⁴, T6 = x²y²z². K4 and K6 are the cubic harmonic invariants of degrees 4 and 6; p40, p44, p60, p64 are Stevens's polynomials.

s4 and s6 are the Wybourne parameters B⁴₀ and B⁶₀. These orbital energies are taken as given:
ε(a₂ᵤ) = −(4/11)s4 + (80/143)s6,
ε(t₁ᵤ) = (2/11)s4 + (100/429)s6,
ε(t₂ᵤ) = −(2/33)s4 − (60/143)s6.

The J=5/2 level splits into a doublet Γ₇ and a quartet Γ₈. w7 and w8 are the J=5/2 weights, (3−2⟨l·s⟩)/7, of the Γ₇ state built on a₂ᵤ (⟨l·s⟩=0) and the Γ₈ state built on t₁ᵤ (⟨l·s⟩=−3/4). For fields weak against spin–orbit coupling, the first-order shifts average the orbital energies with these weights, the remainder going to t₂ᵤ.
-/

open Real

namespace CubicCrystalFieldOfAF

/-- The combination p40 + 5·p44 of Stevens polynomials equals 20 times the cubic invariant K4 = S4 − (3/5)·r2². -/
theorem stevens_rank_four_combination_eq_cubic_invariant (x y z S4 r2 K4 p40 p44 : ℝ) (eS4 : S4 = x ^ 4 + y ^ 4 + z ^ 4)
    (er2 : r2 = x ^ 2 + y ^ 2 + z ^ 2) (eK4 : K4 = S4 - 3 * r2 ^ 2 / 5)
    (ep40 : p40 = 35 * z ^ 4 - 30 * z ^ 2 * r2 + 3 * r2 ^ 2)
    (ep44 : p44 = x ^ 4 - 6 * x ^ 2 * y ^ 2 + y ^ 4) :
    p40 + 5 * p44 = 20 * K4 := by
  subst ep44 ep40 eK4 er2 eS4
  ring

/-- The combination p60 − 21·p64 of Stevens polynomials equals 1848 times the cubic invariant K6 = T6 + r2·S4/22 − (17/462)·r2³. -/
theorem stevens_rank_six_combination_eq_cubic_invariant (x y z S4 T6 r2 K6 p60 p44 p64 : ℝ) (eS4 : S4 = x ^ 4 + y ^ 4 + z ^ 4)
    (eT6 : T6 = x ^ 2 * y ^ 2 * z ^ 2) (er2 : r2 = x ^ 2 + y ^ 2 + z ^ 2)
    (eK6 : K6 = T6 + r2 * S4 / 22 - 17 * r2 ^ 3 / 462)
    (ep60 : p60 = 231 * z ^ 6 - 315 * z ^ 4 * r2 + 105 * z ^ 2 * r2 ^ 2 - 5 * r2 ^ 3)
    (ep44 : p44 = x ^ 4 - 6 * x ^ 2 * y ^ 2 + y ^ 4) (ep64 : p64 = (11 * z ^ 2 - r2) * p44) :
    p60 - 21 * p64 = 1848 * K6 := by
  subst ep64 ep44 ep60 eK6 er2 eT6 eS4
  ring

/-- With w7 = 3/7, the weighted average w7·ε(a₂ᵤ) + (1 − w7)·ε(t₂ᵤ), which is the first-order shift of the Γ₇ doublet, equals −(4/21)·B⁴₀. The terms in B⁶₀ cancel. -/
theorem doublet_weighted_orbital_energy_eq_neg_four_twenty_firsts_b40 (s4 s6 w7 : ℝ) (ew7 : w7 = 3 / 7) :
    w7 * ((-4) / 11 * s4 + 80 / 143 * s6) + (1 - w7) * ((-2) / 33 * s4 - 60 / 143 * s6) = (-4) / 21 * s4 := by
  subst ew7
  ring

/-- With the weight w8 given by ⟨l·s⟩ = −3/4, the weighted average w8·ε(t₁ᵤ) + (1 − w8)·ε(t₂ᵤ), which is the first-order shift of the Γ₈ quartet, equals (2/21)·B⁴₀. The terms in B⁶₀ cancel. -/
theorem quartet_weighted_orbital_energy_eq_two_twenty_firsts_b40 (s4 s6 w8 : ℝ) (ew8 : w8 = (3 - 2 * ((-3) / 4)) / 7) :
    w8 * (2 / 11 * s4 + 100 / 429 * s6) + (1 - w8) * ((-2) / 33 * s4 - 60 / 143 * s6) = 2 / 21 * s4 := by
  subst ew8
  ring

end CubicCrystalFieldOfAF
